import Mathlib

/-!
# Threshold kinematics and one Coulomb exchange for a μ⁺μ⁻ pair

Two stable particles, each of mass m, are created and annihilated at pointlike vertices with total energy Q in their rest frame (ħ = c = 1). The threshold variable is y = m² − Q²/4, and En = Q − 2m is the energy above threshold. The loop's hard region is a series in 4y/Q². Above threshold y = −p², where p is each particle's momentum; v = p/m, so Q = 2m√(1 + v²).

The particles carry opposite unit charges and attract through the potential −a/r, where r is their separation and a is the fine-structure constant. The loop's discontinuity is proportional to Im g, where g is the pair's Green function at zero separation. For nonrelativistic motion and first order in a, Im g is taken as given: the free term p/(4π) plus the one-exchange term m·a/8.
-/

open Real

namespace ThresholdKinematicsAndOneCoulombExchange

/-- At total energy Q = 2m + En, the threshold variable y = m² − Q²/4 equals −m·En − En²/4. -/
theorem threshold_variable_in_terms_of_energy_above_threshold (m En : ℝ) (hm : 0 < m) (hEn : 0 < En) :
    m ^ 2 - (2 * m + En) ^ 2 / 4 = (-m) * En - En ^ 2 / 4 := by
  ring

/-- The one-exchange term m·a/8 of Im g, divided by the free term p/(4π) with p = m·v, equals π·a/(2v). -/
theorem ratio_of_one_coulomb_exchange_to_free_term (m a v : ℝ) (hm : 0 < m) (ha : 0 < a) (hv : 0 < v) :
    m * a / 8 / (m * v / (4 * π)) = π * a / (2 * v) := by
  field_simp
  ring

/-- With p = m·v and Q = 2m√(1 + v²), the hard expansion parameter |4y/Q²| = 4p²/Q² equals v²/(1 + v²), independent of the mass. -/
theorem hard_expansion_parameter_in_terms_of_v (m v : ℝ) (hm : 0 < m) (hv : 0 < v) :
    4 * m ^ 2 * v ^ 2 / (2 * m * √(1 + v ^ 2)) ^ 2 = v ^ 2 / (1 + v ^ 2) := by
  field_simp
  rw [Real.sq_sqrt (by positivity)]
  ring

end ThresholdKinematicsAndOneCoulombExchange
